import Mathlib

/-!
# Hydrogen transfer from gate-side sites to channel-side precursors

Under constant bias and temperature, hydrogen moves through a transistor oxide from G gate-side sites, all full at first, to M channel-side precursors, all empty at first. Each site holds at most one atom, and no hydrogen enters or leaves. A full gate-side site releases its atom at rate k; filled precursors release nothing. Every empty site of either kind traps mobile atoms with the same coefficient cc (rate per atom and per site). Populations are continuous and follow mass-action kinetics.

At finite cc, hh is the number of filled precursors and nn that of mobile atoms, so G − hh − nn gate-side sites are full and M + nn sites of both kinds are empty. For cc → ∞ and M ≠ G, the number of filled precursors at time t is Xf = G·M·(Ef − 1)/(M·Ef − G), with Ef = exp(k(M − G)t/M).
-/

open Real

namespace HydrogenTransferFromGateSideSites

/-- The trapping rate per empty precursor, cc·nn, plus the net rate of change of the mobile population divided by the number of empty sites equals the total release rate divided by the number of empty sites. -/
theorem trapping_terms_cancel_in_combined_balance (G M k cc hh nn : ℝ) (hG : 0 < G) (hM : 0 < M) (hk : 0 < k) (hcc : 0 < cc) (hhh : 0 < hh)
    (hnn : 0 < nn) :
    cc * nn + (k * (G - hh - nn) - cc * nn * (M + nn)) / (M + nn) = k * (G - hh - nn) / (M + nn) := by
  field_simp
  ring

/-- The ratio of full gate-side sites to all empty sites, minus the same ratio with the mobile population set to zero, equals −nn·(M + G − hh)/(M·(M + nn)). -/
theorem full_to_empty_site_ratio_difference (G M hh nn : ℝ) (hG : 0 < G) (hM : 0 < M) (hhh : 0 < hh) (hnn : 0 < nn) :
    (G - hh - nn) / (M + nn) - (G - hh) / M = (-nn) * (M + G - hh) / (M * (M + nn)) := by
  field_simp
  ring

/-- The time derivative of the closed formula for the number of filled precursors equals k(G − Xf)(M − Xf)/M at any time t > 0 at which the formula's denominator is non-zero. -/
theorem filled_precursors_satisfy_rate_equation (G M k t Ef Xf : ℝ) (hG : 0 < G) (hM : 0 < M) (hk : 0 < k) (ht : 0 < t)
    (hne : M * Ef - G ≠ 0) (hne1 : M * exp (k * (M - G) * t / M) - G ≠ 0)
    (eEf : Ef = exp (k * (M - G) * t / M)) (eXf : Xf = G * M * (Ef - 1) / (M * Ef - G)) :
    deriv (fun t ↦ G * M * (exp (k * (M - G) * t / M) - 1) / (M * exp (k * (M - G) * t / M) - G)) t = k * (G - Xf) * (M - Xf) / M := by
  subst eXf eEf
  have hder : HasDerivAt (fun t ↦ G * M * (exp (k * (M - G) * t / M) - 1) / (M * exp (k * (M - G) * t / M) - G)) _ t :=
    (((((hasDerivAt_id' _).const_mul (k * (M - G))).div_const M).exp.sub_const 1).const_mul (G * M)).fun_div (((((hasDerivAt_id' _).const_mul (k * (M - G))).div_const M).exp.const_mul M).sub_const G) hne1
  rw [hder.deriv]
  field_simp
  ring

/-- The closed formula for the number of filled precursors gives zero at time zero. -/
theorem filled_precursors_zero_at_start (G M k : ℝ) (hG : 0 < G) (hM : 0 < M) (hk : 0 < k)
    (hne : M * exp (k * (M - G) * 0 / M) - G ≠ 0) :
    G * M * (exp (k * (M - G) * 0 / M) - 1) / (M * exp (k * (M - G) * 0 / M) - G) = 0 := by
  norm_num

/-- The number of precursors still empty at time t, M − Xf, equals M(G − M)·Ef/(G − M·Ef). -/
theorem empty_precursors_closed_form (G M k t Ef Xf : ℝ) (hG : 0 < G) (hM : 0 < M) (hk : 0 < k) (ht : 0 < t)
    (hne : M * Ef - G ≠ 0) (hne1 : G - M * Ef ≠ 0) (eEf : Ef = exp (k * (M - G) * t / M))
    (eXf : Xf = G * M * (Ef - 1) / (M * Ef - G)) :
    M - Xf = M * (G - M) * Ef / (G - M * Ef) := by
  subst eXf eEf
  field_simp
  ring

/-- The number of gate-side sites still full at time t in the limit cc → ∞, G − Xf, equals G(M − G)/(M·Ef − G). -/
theorem full_gate_side_sites_closed_form (G M k t Ef Xf : ℝ) (hG : 0 < G) (hM : 0 < M) (hk : 0 < k) (ht : 0 < t)
    (hne : M * Ef - G ≠ 0) (eEf : Ef = exp (k * (M - G) * t / M))
    (eXf : Xf = G * M * (Ef - 1) / (M * Ef - G)) :
    G - Xf = G * (M - G) / (M * Ef - G) := by
  subst eXf eEf
  field_simp
  ring

end HydrogenTransferFromGateSideSites
